import Mathlib

/-!
# Consumption of a liquid layer by parabolic growth of two compound layers

A liquid layer, such as indium between two silver faces, has initial thickness L. At constant temperature, a flat, uniform compound layer grows from zero thickness on each face. The premises are that each layer has thickness x with x² = kk·t, where t is the time since first contact and kk is the growth constant, and that a constant thickness p of liquid is used up per unit thickness of compound formed. Liquid is lost to compound growth alone, and the solid does not run out. While liquid remains, its thickness is L − 2p√(kk·t), where 2p√(kk·t) is the thickness lost to both faces together. The liquid is gone after the time L²/(4p²·kk). The quantities L, p, kk and t are positive, and log is the natural logarithm.
-/

open Real

namespace ConsumptionOfALiquidLayerBy

/-- The derivative of the remaining liquid thickness L − 2p√(kk·t) with respect to the time t equals −2p²·kk divided by the thickness already lost, 2p√(kk·t). -/
theorem liquid_thickness_rate_in_terms_of_lost_thickness (L p kk t : ℝ) (hL : 0 < L) (hp : 0 < p) (hkk : 0 < kk) (ht : 0 < t) :
    deriv (fun t ↦ L - 2 * p * √(kk * t)) t = (-2) * p ^ 2 * kk / (2 * p * √(kk * t)) := by
  have hder : HasDerivAt (fun t ↦ L - 2 * p * √(kk * t)) _ t :=
    ((((hasDerivAt_id' _).const_mul kk).sqrt (by positivity)).const_mul (2 * p)).const_sub L
  rw [hder.deriv]
  field_simp

/-- At fixed L and kk, the logarithm of the time L²/(4p²·kk) needed to use up the liquid has derivative −2/p with respect to p, the thickness of liquid used per unit thickness of compound. -/
theorem log_consumption_time_deriv_wrt_liquid_per_compound (L p kk : ℝ) (hL : 0 < L) (hp : 0 < p) (hkk : 0 < kk) :
    deriv (fun p ↦ log (L ^ 2 / (4 * p ^ 2 * kk))) p = (-2) / p := by
  have hder : HasDerivAt (fun p ↦ log (L ^ 2 / (4 * p ^ 2 * kk))) _ p :=
    ((hasDerivAt_const _ (L ^ 2)).fun_div ((((hasDerivAt_id' _).fun_pow 2).const_mul 4).mul_const kk) (by positivity)).log (by positivity)
  rw [hder.deriv]
  field_simp
  ring

/-- At fixed L and p, the logarithm of the time L²/(4p²·kk) needed to use up the liquid has derivative −1/kk with respect to the growth constant kk. -/
theorem log_consumption_time_deriv_wrt_growth_constant (L p kk : ℝ) (hL : 0 < L) (hp : 0 < p) (hkk : 0 < kk) :
    deriv (fun kk ↦ log (L ^ 2 / (4 * p ^ 2 * kk))) kk = (-1) / kk := by
  have hder : HasDerivAt (fun kk ↦ log (L ^ 2 / (4 * p ^ 2 * kk))) _ kk :=
    ((hasDerivAt_const _ (L ^ 2)).fun_div ((hasDerivAt_id' _).const_mul (4 * p ^ 2)) (by positivity)).log (by positivity)
  rw [hder.deriv]
  field_simp
  ring

end ConsumptionOfALiquidLayerBy
